import Mathlib

/-!
# Fresnel amplitudes and the boundary conditions at a flat surface

A plane wave of unit amplitude and vacuum wavenumber k arrives from vacuum at the grazing angle θ on a flat, nonmagnetic substrate filling z > 0. Its electric field E is parallel to the surface and perpendicular to the plane of incidence. The symbol p = k sin θ is the vertical wavenumber in vacuum, and kz is the vertical wavenumber in the substrate. Both are taken here as real and positive. The field varies with depth as exp(i·p·z) + r·exp(−i·p·z) in vacuum and as t·exp(i·kz·z) in the substrate. Continuity of E and dE/dz at z = 0 requires 1 + r = t and p(1 − r) = kz·t. In the theorems, the reflected amplitude r is written out as (p − kz)/(p + kz) and the transmitted amplitude t as 2p/(p + kz).
-/

open Real

namespace FresnelAmplitudesAndTheBoundaryConditions

/-- For real, positive p and kz, the amplitudes r = (p − kz)/(p + kz) and t = 2p/(p + kz) satisfy 1 + r = t, the condition that the electric field is continuous at the surface. -/
theorem fresnel_amplitudes_satisfy_field_continuity (p kz : ℝ) (hp : 0 < p) (hkz : 0 < kz) :
    1 + (p - kz) / (p + kz) = 2 * p / (p + kz) := by
  field_simp
  ring

/-- For real, positive p and kz, the amplitudes r = (p − kz)/(p + kz) and t = 2p/(p + kz) satisfy p(1 − r) = kz·t, the condition that dE/dz is continuous at the surface. -/
theorem fresnel_amplitudes_satisfy_derivative_continuity (p kz : ℝ) (hp : 0 < p) (hkz : 0 < kz) :
    p * (1 - (p - kz) / (p + kz)) = kz * 2 * p / (p + kz) := by
  field_simp
  ring

end FresnelAmplitudesAndTheBoundaryConditions
